import Mathlib

/-!
# Reaction and dilution in a closed gas mixture

One reaction runs in a closed, uniform gas mixture; tt is time. In the first two theorems the extent of reaction is taken as xis = aa·(1 − exp(−bb·tt)). In the first, a species with stoichiometric number nu has amount ns, initially na, and the volume is vs = va·(1 + gr·tt²). In the second, an ideal gas at constant temperature and pressure has total amount ntot, initially na, molar volume va and volume vp = va·ntot; dn is the sum of the stoichiometric numbers. The others concern 2 HI → H₂ + I₂ without reverse reaction, with rate per volume kk times the squared HI concentration, which is initially ca. At constant volume this concentration is cs; sf is a factor multiplying the equation. In the last theorem the volume grows as exp(gr·tt), and ms is the HI amount divided by the initial volume.
-/

open Real

namespace ReactionAndDilutionInAClosed

/-- For the given extent and volume as functions of time, the time derivative of the species' concentration is nu times the reaction rate per volume, minus the concentration times the time derivative of the logarithm of the volume. -/
theorem concentration_slope_eq_reaction_minus_dilution (aa bb gr tt na va nu xis ns vs : ℝ) (haa : 0 < aa) (hbb : 0 < bb) (hgr : 0 < gr)
    (htt : 0 < tt) (hna : 0 < na) (hva : 0 < va) (exis : xis = aa * (1 - exp ((-bb) * tt)))
    (ens : ns = na + nu * xis) (evs : vs = va * (1 + gr * tt ^ 2)) :
    deriv (fun tt ↦ (na + nu * (aa * (1 - exp ((-bb) * tt)))) / (va * (1 + gr * tt ^ 2))) tt = nu * deriv (fun tt ↦ aa * (1 - exp ((-bb) * tt))) tt / vs - ns / vs * deriv (fun tt ↦ log (va * (1 + gr * tt ^ 2))) tt := by
  subst evs ens exis
  have hder1 : HasDerivAt (fun tt ↦ (na + nu * (aa * (1 - exp ((-bb) * tt)))) / (va * (1 + gr * tt ^ 2))) _ tt :=
    ((((((hasDerivAt_id' _).const_mul (-bb)).exp.const_sub 1).const_mul aa).const_mul nu).const_add na).fun_div (((((hasDerivAt_id' _).fun_pow 2).const_mul gr).const_add 1).const_mul va) (by positivity)
  have hder2 : HasDerivAt (fun tt ↦ aa * (1 - exp ((-bb) * tt))) _ tt :=
    (((hasDerivAt_id' _).const_mul (-bb)).exp.const_sub 1).const_mul aa
  have hder3 : HasDerivAt (fun tt ↦ log (va * (1 + gr * tt ^ 2))) _ tt :=
    (((((hasDerivAt_id' _).fun_pow 2).const_mul gr).const_add 1).const_mul va).log (by positivity)
  rw [hder1.deriv, hder2.deriv, hder3.deriv]
  field_simp

/-- For the given extent and a positive dn, the time derivative of the logarithm of the gas volume is dn times the reaction rate per volume, divided by the total concentration. -/
theorem log_volume_slope_at_constant_pressure (aa bb tt na va dn xis ntot vp : ℝ) (haa : 0 < aa) (hbb : 0 < bb) (htt : 0 < tt)
    (hna : 0 < na) (hva : 0 < va) (hdn : 0 < dn) (hne : ntot / vp ≠ 0) (hne1 : vp ≠ 0)
    (exis : xis = aa * (1 - exp ((-bb) * tt))) (entot : ntot = na + dn * xis)
    (evp : vp = va * ntot) :
    deriv (fun tt ↦ log (va * (na + dn * (aa * (1 - exp ((-bb) * tt)))))) tt = dn * (deriv (fun tt ↦ aa * (1 - exp ((-bb) * tt))) tt / vp) / (ntot / vp) := by
  subst evp entot exis
  have hder1 : HasDerivAt (fun tt ↦ log (va * (na + dn * (aa * (1 - exp ((-bb) * tt)))))) _ tt :=
    (((((((hasDerivAt_id' _).const_mul (-bb)).exp.const_sub 1).const_mul aa).const_mul dn).const_add na).const_mul va).log (by positivity)
  have hder2 : HasDerivAt (fun tt ↦ aa * (1 - exp ((-bb) * tt))) _ tt :=
    (((hasDerivAt_id' _).const_mul (-bb)).exp.const_sub 1).const_mul aa
  rw [hder1.deriv, hder2.deriv]
  field_simp

/-- The HI concentration cs = ca/(1 + 2·kk·ca·tt) has the time derivative −2·kk·cs², as the second-order rate law requires at constant volume. -/
theorem hi_concentration_satisfies_second_order_law (tt kk ca cs : ℝ) (htt : 0 < tt) (hkk : 0 < kk) (hca : 0 < ca)
    (ecs : cs = ca / (1 + 2 * kk * ca * tt)) :
    deriv (fun tt ↦ ca / (1 + 2 * kk * ca * tt)) tt = (-2) * kk * cs ^ 2 := by
  subst ecs
  have hder : HasDerivAt (fun tt ↦ ca / (1 + 2 * kk * ca * tt)) _ tt :=
    (hasDerivAt_const _ ca).fun_div (((hasDerivAt_id' _).const_mul (2 * kk * ca)).const_add 1) (by positivity)
  rw [hder.deriv]
  field_simp
  ring

/-- When the reaction equation is multiplied by sf, the rate obtained from the HI concentration at constant volume, divided by the squared concentration, is kk/sf. -/
theorem rate_constant_of_scaled_equation (tt sf kk ca cs : ℝ) (htt : 0 < tt) (hsf : 0 < sf) (hkk : 0 < kk) (hca : 0 < ca)
    (hne : (-2) * sf ≠ 0) (ecs : cs = ca / (1 + 2 * kk * ca * tt)) :
    deriv (fun tt ↦ ca / (1 + 2 * kk * ca * tt)) tt / ((-2) * sf) / cs ^ 2 = kk / sf := by
  subst ecs
  have hder : HasDerivAt (fun tt ↦ ca / (1 + 2 * kk * ca * tt)) _ tt :=
    (hasDerivAt_const _ ca).fun_div (((hasDerivAt_id' _).const_mul (2 * kk * ca)).const_add 1) (by positivity)
  rw [hder.deriv]
  field_simp
  ring

/-- In the exponentially growing volume, the given formula for ms, the HI amount per initial volume, has the time derivative −2·kk·ms²·exp(−gr·tt). -/
theorem hi_amount_slope_in_exponential_expansion (gr tt kk ca ms : ℝ) (hgr : 0 < gr) (htt : 0 < tt) (hkk : 0 < kk) (hca : 0 < ca)
    (hne : 1 / ca + 2 * kk * (1 - exp ((-gr) * tt)) / gr ≠ 0)
    (ems : ms = 1 / (1 / ca + 2 * kk * (1 - exp ((-gr) * tt)) / gr)) :
    deriv (fun tt ↦ 1 / (1 / ca + 2 * kk * (1 - exp ((-gr) * tt)) / gr)) tt = (-2) * kk * ms ^ 2 * exp ((-gr) * tt) := by
  subst ems
  have hder : HasDerivAt (fun tt ↦ 1 / (1 / ca + 2 * kk * (1 - exp ((-gr) * tt)) / gr)) _ tt :=
    (hasDerivAt_const _ 1).fun_div ((((((hasDerivAt_id' _).const_mul (-gr)).exp.const_sub 1).const_mul (2 * kk)).div_const gr).const_add (1 / ca)) hne
  rw [hder.deriv]
  field_simp
  ring

end ReactionAndDilutionInAClosed
